import Mathlib

/-!
# Langreth rules for products and the Green function of an isolated level

Two functions A and B live on a Keldysh time contour, which runs forward in time and then back. Each equals its greater function (>) if its first argument is later on the contour, and its lesser function (<) if it is earlier. At fixed times t > t′, al and aR are the values of A^<(t,t′) and A^R(t,t′) = A^> − A^<. For parallel arguments, bl and bR are B^<(t,t′) and B^R(t,t′) = B^> − B^<. For antiparallel arguments, bl is B^<(t′,t) and bA is the advanced value B^A(t′,t) = B^<(t′,t) − B^>(t′,t). All these values are taken as real numbers.

The last theorem concerns an isolated, half-filled electron level at zero energy. Here u is the repulsion U between two electrons on the level, en is the real energy E, and u²/(4·en) is the second-order retarded self-energy.
-/

open Real

namespace LangrethRulesForProductsAndThe

/-- For t > t′, the greater minus the lesser function of the product A(τ,τ′)B(τ,τ′), with each greater factor written as lesser plus retarded, equals A^R B^< + A^< B^R + A^R B^R. -/
theorem retarded_part_of_parallel_product (aR al bR bl : ℝ) :
    (al + aR) * (bl + bR) - al * bl = aR * bl + al * bR + aR * bR := by
  ring

/-- For t > t′, the greater minus the lesser function of the product A(τ,τ′)B(τ′,τ), with A^> written as A^< + A^R and B^> as B^< − B^A, equals A^R B^< + A^< B^A. Here A is taken at (t,t′) and B at (t′,t). -/
theorem retarded_part_of_antiparallel_product (aR al bA bl : ℝ) :
    (al + aR) * bl - al * (bl - bA) = aR * bl + al * bA := by
  ring

/-- At positive energy E other than U/2, the equal-weight average of 1/(E − U/2) and 1/(E + U/2) equals 1/(E − Σ) with the self-energy Σ = U²/(4E). -/
theorem mean_of_two_poles_eq_inverse_with_self_energy (u en : ℝ) (hu : 0 < u) (hen : 0 < en) (hne : en - u / 2 ≠ 0)
    (hne1 : en - u ^ 2 / (4 * en) ≠ 0) :
    (1 / (en - u / 2) + 1 / (en + u / 2)) / 2 = 1 / (en - u ^ 2 / (4 * en)) := by
  grind

end LangrethRulesForProductsAndThe
